import Mathlib

/-!
# Energy shift of an electron in a weak periodic potential: second- and fourth-order coefficients

An electron of mass m moves in a weak periodic potential with a single pair of Fourier components ±G, each of strength V. Its wave vector is k = kap·G with kap > 0, away from the Bragg planes. Energies are measured in units of E_G = ħ²G²/2m. In these units d1, d2, dm1 and dm2 are the kinetic energy of the plane wave k minus that of the plane wave k + G, k + 2G, k − G and k − 2G, respectively. The level shift, apart from the constant average potential, is expanded in powers of V: its second-order term is f2·V²/E_G and its fourth-order term is f4·V⁴/E_G³. The closed forms of f2 and f4 in kap are premises where they appear, and the denominators that occur are assumed to be nonzero.
-/

open Real

namespace EnergyShiftOfAnElectronIn

/-- The inverse kinetic energy differences between the wave k and the waves k + G and k − G add up to the second-order coefficient f2 = −2/(1 − 4kap²). -/
theorem second_order_coefficient_eq_sum_of_inverse_differences (kap d1 dm1 f2 : ℝ) (hkap : 0 < kap) (hne : 1 - 4 * kap ^ 2 ≠ 0) (hne1 : d1 ≠ 0)
    (hne2 : dm1 ≠ 0) (ed1 : d1 = kap ^ 2 - (kap + 1) ^ 2)
    (edm1 : dm1 = kap ^ 2 - (kap - 1) ^ 2) (ef2 : f2 = (-2) / (1 - 4 * kap ^ 2)) :
    1 / d1 + 1 / dm1 = f2 := by
  subst ef2 edm1 ed1
  grind

/-- The sum 1/(d1²·d2) + 1/(dm1²·dm2), which is the part of the fourth-order coefficient due to the waves k ± 2G, equals −(1 + 8kap²)/(2(1 − 4kap²)²(1 − kap²)). -/
theorem outer_wave_part_of_fourth_order_coefficient (kap d1 d2 dm1 dm2 : ℝ) (hkap : 0 < kap) (hne : d1 ^ 2 * d2 ≠ 0)
    (hne1 : dm1 ^ 2 * dm2 ≠ 0) (hne2 : 2 * (1 - 4 * kap ^ 2) ^ 2 * (1 - kap ^ 2) ≠ 0)
    (ed1 : d1 = kap ^ 2 - (kap + 1) ^ 2) (ed2 : d2 = kap ^ 2 - (kap + 2) ^ 2)
    (edm1 : dm1 = kap ^ 2 - (kap - 1) ^ 2) (edm2 : dm2 = kap ^ 2 - (kap - 2) ^ 2) :
    1 / (d1 ^ 2 * d2) + 1 / (dm1 ^ 2 * dm2) = (-(1 + 8 * kap ^ 2)) / (2 * (1 - 4 * kap ^ 2) ^ 2 * (1 - kap ^ 2)) := by
  subst edm2 edm1 ed2 ed1
  grind

/-- For the given closed forms of f2 and f4, the ratio f4/f2 of the fourth-order to the second-order coefficient is −(7 + 20kap²)/(4(1 − 4kap²)²(1 − kap²)). -/
theorem ratio_of_fourth_to_second_order_coefficient (kap f2 f4 : ℝ) (hkap : 0 < kap) (hne : 1 - 4 * kap ^ 2 ≠ 0)
    (hne1 : 2 * (1 - 4 * kap ^ 2) ^ 3 * (1 - kap ^ 2) ≠ 0) (hne2 : f2 ≠ 0)
    (hne3 : 4 * (1 - 4 * kap ^ 2) ^ 2 * (1 - kap ^ 2) ≠ 0)
    (ef2 : f2 = (-2) / (1 - 4 * kap ^ 2))
    (ef4 : f4 = (7 + 20 * kap ^ 2) / (2 * (1 - 4 * kap ^ 2) ^ 3 * (1 - kap ^ 2))) :
    f4 / f2 = (-(7 + 20 * kap ^ 2)) / (4 * (1 - 4 * kap ^ 2) ^ 2 * (1 - kap ^ 2)) := by
  subst ef4 ef2
  field_simp
  ring

end EnergyShiftOfAnElectronIn
